import Mathlib

/-!
# Z-boson exchange and the hyperfine splitting of a lepton–antilepton pair

Z-boson exchange shifts the ground-state hyperfine splitting (triplet minus singlet) of a bound lepton–antilepton pair such as muonium. The premises are tree-level coupling, first-order perturbation theory, a nonrelativistic Coulomb 1S state and ħ = c = 1.

The Z mass is mz; qx, qy, qz are the components of the momentum transfer, and q2 is its square. Averaged over directions, the axial–axial spin–spin potential is proportional to (1 + q2/(3·mz²))/(q2 + mz²).

The lepton and antilepton masses are ma and mb, their reduced mass is mab, the fine-structure constant is al, and the Fermi constant is gf. The probability density at the origin is |ψ(0)|² = (al·mab)³/π, and the Fermi energy, the splitting from photon exchange, is E_F = 8·al⁴·mab³/(3·ma·mb). For al·mab ≪ mz, the Z-exchange shift is −√2·gf·|ψ(0)|². These physical expressions are taken as given; the theorems are algebraic steps between them.
-/

open Real

namespace ZBosonExchangeAndTheHyperfine

/-- For positive momentum components and Z mass, the direction-averaged factor (1 + q2/(3·mz²))/(q2 + mz²) of the spin–spin potential equals the constant contact term 1/(3·mz²) plus the Yukawa term 2/(3·(q2 + mz²)). -/
theorem averaged_z_propagator_eq_contact_add_yukawa (qx qy qz mz q2 : ℝ) (hqx : 0 < qx) (hqy : 0 < qy) (hqz : 0 < qz) (hmz : 0 < mz)
    (eq2 : q2 = qx ^ 2 + qy ^ 2 + qz ^ 2) :
    (1 + q2 / (3 * mz ^ 2)) / (q2 + mz ^ 2) = 1 / (3 * mz ^ 2) + 2 / (3 * (q2 + mz ^ 2)) := by
  subst eq2
  field_simp
  ring

/-- For positive masses and couplings, the Z-exchange shift −√2·gf·|ψ(0)|², with |ψ(0)|² = (al·mab)³/π, equals −3·gf·ma·mb/(4·√2·π·al) times the Fermi energy E_F = 8·al⁴·mab³/(3·ma·mb). -/
theorem z_exchange_shift_in_terms_of_fermi_energy (ma mb al gf mab : ℝ) (hma : 0 < ma) (hmb : 0 < mb) (hal : 0 < al) (hgf : 0 < gf)
    (emab : mab = ma * mb / (ma + mb)) :
    (-√2) * gf * (al * mab) ^ 3 / π = (-3) * gf * ma * mb / (4 * √2 * π * al) * (8 * al ^ 4 * mab ^ 3 / (3 * ma * mb)) := by
  subst emab
  field_simp
  rw [Real.sq_sqrt (by positivity)]
  ring

end ZBosonExchangeAndTheHyperfine
